# Minimising the singlet-projected determinant gives the exact ground energy of the half-filled repulsive Hubbard dimer

In spin-projected Hartree–Fock with variation after projection, the optimiser lowers the energy of the projected determinant, not that of the determinant itself. For two electrons on two sites, with hopping $t>0$, on-site repulsion $U\ge 0$ and the one-parameter orbital family below, the minimum of the projected energy is the exact ground energy.

In Lean 4 with Mathlib:

```lean
import Mathlib

open Matrix Real

namespace ProjectedHubbardDimer

noncomputable section
```

## States, Hamiltonian and energy

One up and one down electron are described by real amplitudes $\psi_{ij}$, with the up electron on site $i$, the down electron on site $j$, and $i,j\in\{0,1\}$.

```lean
/-- Amplitudes of one up and one down electron on two sites: the entry `ψ i j` belongs to
the up electron on site `i` and the down electron on site `j`. -/
abbrev State := Matrix (Fin 2) (Fin 2) ℝ
```

Either electron may hop, so $(H\psi)_{00}=-t(\psi_{01}+\psi_{10})+U\psi_{00}$ and $(H\psi)_{01}=-t(\psi_{00}+\psi_{11})$, and likewise for the other two entries. The amplitude $\psi_{ij}$ multiplies the basis state $c^\dagger_{i\uparrow}c^\dagger_{j\downarrow}|0\rangle$. With this order of the operators, symmetric matrices are singlets and antisymmetric ones the $S_z=0$ triplet.

```lean
/-- The Hubbard Hamiltonian: each electron hops with amplitude `-t`, and a doubly occupied
site costs the energy `U`. -/
def hamiltonian (t U : ℝ) (ψ : State) : State :=
  !![-t * (ψ 0 1 + ψ 1 0) + U * ψ 0 0, -t * (ψ 0 0 + ψ 1 1);
     -t * (ψ 0 0 + ψ 1 1), -t * (ψ 0 1 + ψ 1 0) + U * ψ 1 1]
```

The energy is the Rayleigh quotient $\langle\psi|H\psi\rangle/\langle\psi|\psi\rangle$, so states need not be normalised.

```lean
/-- The inner product of two states with real amplitudes. -/
def overlap (φ ψ : State) : ℝ := ∑ i, ∑ j, φ i j * ψ i j

/-- The energy expectation value of a nonzero, not necessarily normalised, state. -/
def energy (t U : ℝ) (ψ : State) : ℝ := overlap ψ (hamiltonian t U ψ) / overlap ψ ψ
```

The up orbital $(\cos a,\sin a)$ and the down orbital $(\sin a,\cos a)$ have overlap $s=\sin 2a$. Their determinant has the products of orbital amplitudes as entries.

```lean
/-- The determinant with up orbital `(cos a, sin a)` and down orbital `(sin a, cos a)`. -/
def determinant (a : ℝ) : State :=
  !![cos a * sin a, cos a * cos a; sin a * sin a, sin a * cos a]
```

Its singlet part is $P\psi=(\psi+\psi^{T})/2$.

```lean
/-- The singlet part of a state: its amplitudes are symmetrised in the two positions. -/
def singletPart (ψ : State) : State := (1 / 2 : ℝ) • (ψ + ψᵀ)
```

## The candidate energy and overlap

Write $R=\sqrt{U^2+16t^2}$, $E=(U-R)/2$ and $s_*=(R-U)/(4t)$. At this point $E$ is only a number, despite the name `exactEnergy`.

```lean
/-- The square root `√(U² + 16t²)` that enters the exact energy. -/
def root (t U : ℝ) : ℝ := √(U ^ 2 + 16 * t ^ 2)

/-- The energy `(U - √(U² + 16t²)) / 2`. -/
def exactEnergy (t U : ℝ) : ℝ := (U - root t U) / 2

/-- The value `(√(U² + 16t²) - U) / (4t)` of the orbital overlap, for `t ≠ 0`. -/
def optimalOverlap (t U : ℝ) : ℝ := (root t U - U) / (4 * t)
```

By definition $R^2=U^2+16t^2$, hence $R\ge|U|$.

```lean
lemma root_sq (t U : ℝ) : root t U ^ 2 = U ^ 2 + 16 * t ^ 2 :=
  Real.sq_sqrt (by positivity)

lemma abs_le_root (t U : ℝ) : |U| ≤ root t U :=
  Real.abs_le_sqrt (by nlinarith [sq_nonneg t])
```

For $t\ne0$ we have $4ts_*=R-U$. Multiplying by $R+U$ gives $4t(R+U)s_*=R^2-U^2=16t^2$, so $(R+U)s_*=4t$.

```lean
lemma optimalOverlap_relations {t : ℝ} (ht : t ≠ 0) (U : ℝ) :
    4 * t * optimalOverlap t U = root t U - U ∧
      (root t U + U) * optimalOverlap t U = 4 * t := by
  have h4 : 4 * t ≠ 0 := mul_ne_zero (by norm_num) ht
  have h1 : 4 * t * optimalOverlap t U = root t U - U := mul_div_cancel₀ _ h4
  refine ⟨h1, mul_left_cancel₀ h4 ?_⟩
  linear_combination (root t U + U) * h1 + root_sq t U
```

## Projecting the determinant

$P\psi$ is symmetric. The removed part $(\psi-\psi^T)/2$ is antisymmetric, so its overlap with any symmetric $\varphi$ cancels in pairs. Thus $P$ is the orthogonal projection onto singlets.

```lean
/-- Symmetrising the amplitudes is the orthogonal projection onto the symmetric states:
the result is symmetric, and what is removed is orthogonal to every symmetric state. -/
theorem singletPart_is_projection (ψ : State) :
    (singletPart ψ)ᵀ = singletPart ψ ∧
      ∀ φ : State, φᵀ = φ → overlap φ (ψ - singletPart ψ) = 0 := by
  constructor
  · simp only [singletPart, transpose_smul, transpose_add, transpose_transpose]
    rw [add_comm]
  · intro φ hφ
    have h : φ 1 0 = φ 0 1 := congrFun (congrFun hφ 0) 1
    simp only [overlap, singletPart, Fin.sum_univ_two, Matrix.sub_apply, Matrix.smul_apply,
      Matrix.add_apply, Matrix.transpose_apply, smul_eq_mul, h]
    ring
```

The diagonal entries of the projected determinant are $\cos a\sin a=s/2$, and the off-diagonal ones are $(\cos^2a+\sin^2a)/2=1/2$. The normalised state has diagonal entries $s/\sqrt{2(1+s^2)}$ and off-diagonal entries $1/\sqrt{2(1+s^2)}$.

```lean
lemma singletPart_determinant (a : ℝ) :
    singletPart (determinant a) = !![sin (2 * a) / 2, 1 / 2; 1 / 2, sin (2 * a) / 2] := by
  have h := sin_sq_add_cos_sq a
  have h2 := sin_two_mul a
  ext i j
  fin_cases i <;> fin_cases j
  · change (1 / 2 : ℝ) * (cos a * sin a + cos a * sin a) = sin (2 * a) / 2
    linear_combination (-1 / 2) * h2
  · change (1 / 2 : ℝ) * (cos a * cos a + sin a * sin a) = 1 / 2
    linear_combination (1 / 2) * h
  · change (1 / 2 : ℝ) * (sin a * sin a + cos a * cos a) = 1 / 2
    linear_combination (1 / 2) * h
  · change (1 / 2 : ℝ) * (sin a * cos a + sin a * cos a) = sin (2 * a) / 2
    linear_combination (-1 / 2) * h2
```

For any state, collecting the hopping and repulsion terms gives
$$\langle\psi|H\psi\rangle=-2t(\psi_{00}+\psi_{11})(\psi_{01}+\psi_{10})+U(\psi_{00}^2+\psi_{11}^2).$$

```lean
lemma overlap_hamiltonian (t U : ℝ) (ψ : State) :
    overlap ψ (hamiltonian t U ψ) =
      -2 * t * (ψ 0 0 + ψ 1 1) * (ψ 0 1 + ψ 1 0) + U * (ψ 0 0 ^ 2 + ψ 1 1 ^ 2) := by
  simp only [overlap, Fin.sum_univ_two]
  change ψ 0 0 * (-t * (ψ 0 1 + ψ 1 0) + U * ψ 0 0) + ψ 0 1 * (-t * (ψ 0 0 + ψ 1 1)) +
    (ψ 1 0 * (-t * (ψ 0 0 + ψ 1 1)) + ψ 1 1 * (-t * (ψ 0 1 + ψ 1 0) + U * ψ 1 1)) = _
  ring
```

For the projected determinant this is $-2ts+Us^2/2$, and the squared norm is $(1+s^2)/2$. The energy is therefore $(Us^2-4ts)/(1+s^2)$.

```lean
/-- The singlet projection of the determinant has the energy `(U s² - 4ts) / (1 + s²)`
with `s = sin 2a`. -/
theorem projected_energy (t U a : ℝ) :
    energy t U (singletPart (determinant a)) =
      (U * sin (2 * a) ^ 2 - 4 * t * sin (2 * a)) / (1 + sin (2 * a) ^ 2) := by
  rw [energy, overlap_hamiltonian, singletPart_determinant]
  generalize sin (2 * a) = s
  have hd : overlap !![s / 2, 1 / 2; 1 / 2, s / 2] !![s / 2, 1 / 2; 1 / 2, s / 2] =
      (1 + s ^ 2) / 2 := by
    simp only [overlap, Fin.sum_univ_two]
    change s / 2 * (s / 2) + 1 / 2 * (1 / 2) + (1 / 2 * (1 / 2) + s / 2 * (s / 2)) = _
    ring
  rw [hd]
  change (-2 * t * (s / 2 + s / 2) * (1 / 2 + 1 / 2) + U * ((s / 2) ^ 2 + (s / 2) ^ 2)) /
    ((1 + s ^ 2) / 2) = _
  have hp : 1 + s ^ 2 ≠ 0 := by positivity
  rw [div_eq_div_iff (by positivity) hp]
  ring
```

## Completing the square

Subtract $E$ and multiply by $1+s^2$:
$$\tfrac{R+U}{2}s^2-4ts+\tfrac{R-U}{2}=\tfrac{R+U}{2}(s-s_*)^2,$$
because $4t=(R+U)s_*$ and $R-U=4ts_*=(R+U)s_*^2$. The final `linear_combination` uses these two relations.

```lean
/-- For `t ≠ 0` the projected energy exceeds `(U - √(U² + 16t²)) / 2` by a multiple of the
squared distance of `sin 2a` from the optimal overlap. -/
theorem projected_energy_excess {t : ℝ} (ht : t ≠ 0) (U a : ℝ) :
    energy t U (singletPart (determinant a)) = exactEnergy t U +
      (root t U + U) / 2 * (sin (2 * a) - optimalOverlap t U) ^ 2 /
        (1 + sin (2 * a) ^ 2) := by
  obtain ⟨h1, h2⟩ := optimalOverlap_relations ht U
  have hp : 1 + sin (2 * a) ^ 2 ≠ 0 := by positivity
  rw [projected_energy, div_eq_iff hp, add_mul, div_mul_cancel₀ _ hp, exactEnergy]
  linear_combination (sin (2 * a) - optimalOverlap t U / 2) * h2 - (1 / 2) * h1
```

Since $(R+U)s_*=4t\neq0$, the prefactor is nonzero, and the excess vanishes exactly when $s=s_*$.

```lean
/-- For `t ≠ 0` the projected determinant reaches the energy `(U - √(U² + 16t²)) / 2`
exactly when `sin 2a` is the optimal overlap. -/
theorem projected_energy_eq_iff {t : ℝ} (ht : t ≠ 0) (U a : ℝ) :
    energy t U (singletPart (determinant a)) = exactEnergy t U ↔
      sin (2 * a) = optimalOverlap t U := by
  have hK : (root t U + U) / 2 ≠ 0 := by
    intro h
    have h2 := (optimalOverlap_relations ht U).2
    rw [show root t U + U = 0 by linarith, zero_mul] at h2
    exact ht (by linarith)
  have hp : 1 + sin (2 * a) ^ 2 ≠ 0 := by positivity
  rw [projected_energy_excess ht]
  constructor
  · intro h
    have h0 := (div_eq_zero_iff.1 (add_eq_left.1 h)).resolve_right hp
    have h3 := (mul_eq_zero.1 h0).resolve_left hK
    exact sub_eq_zero.1 ((pow_eq_zero_iff two_ne_zero).1 h3)
  · intro h
    simp [h]
```

## Why $E$ is the ground energy

Let $X=\psi_{00}+\psi_{11}$, $Y=\psi_{01}+\psi_{10}$, $D=\psi_{00}-\psi_{11}$, $W=\psi_{01}-\psi_{10}$, $p=(R+U)/2$ and $q=(R-U)/2$. Then
$$2\left(\langle\psi|H\psi\rangle-E\langle\psi|\psi\rangle\right)=pX^2+qY^2-4tXY+pD^2+qW^2.$$
Here $p,q\ge0$ and $pq=4t^2$. If $p>0$, the first three terms equal $(pX-2tY)^2/p$; if $p=0$, then $t=0$ and they reduce to $qY^2$. This is `key` in the proof. The bound holds for every real state, triplet included; complex amplitudes cannot lower the minimum of a real symmetric Hamiltonian.

```lean
/-- Variational bound: no state of one up and one down electron has an energy below
`(U - √(U² + 16t²)) / 2`. -/
theorem exactEnergy_bound (t U : ℝ) (ψ : State) :
    exactEnergy t U * overlap ψ ψ ≤ overlap ψ (hamiltonian t U ψ) := by
  obtain ⟨hl, hu⟩ := abs_le.1 (abs_le_root t U)
  have hR := root_sq t U
  -- a quadratic form with vanishing discriminant and non-negative coefficients `p`, `q` of the
  -- squares is non-negative
  have key : ∀ p q X Y : ℝ, 0 ≤ p → 0 ≤ q → p * q = 4 * t ^ 2 →
      0 ≤ p * X ^ 2 + q * Y ^ 2 - 4 * t * X * Y := by
    intro p q X Y hp hq h
    rcases hp.eq_or_lt with h0 | h0
    · have ht : t = 0 := by
        rw [← h0, zero_mul] at h
        exact (pow_eq_zero_iff two_ne_zero).1 (by linarith)
      rw [← h0, ht]
      nlinarith [mul_nonneg hq (sq_nonneg Y)]
    · refine le_of_mul_le_mul_left ?_ h0
      have e : p * (p * X ^ 2 + q * Y ^ 2 - 4 * t * X * Y) = (p * X - 2 * t * Y) ^ 2 := by
        linear_combination Y ^ 2 * h
      rw [mul_zero, e]
      positivity
  have h := key ((root t U + U) / 2) ((root t U - U) / 2) (ψ 0 0 + ψ 1 1) (ψ 0 1 + ψ 1 0)
    (by linarith) (by linarith) (by linear_combination (1 / 4) * hR)
  have h1 := mul_nonneg (show 0 ≤ root t U + U by linarith) (sq_nonneg (ψ 0 0 - ψ 1 1))
  have h2 := mul_nonneg (show 0 ≤ root t U - U by linarith) (sq_nonneg (ψ 0 1 - ψ 1 0))
  rw [overlap_hamiltonian]
  simp only [overlap, Fin.sum_univ_two, exactEnergy]
  linarith
```

At $s=s_*$ the diagonal entries of $H\psi=E\psi$ require $-t+Us/2=Es/2$, which is $(R+U)s=4t$. The off-diagonal ones require $-ts=E/2$, which is $4ts=R-U$. Both hold.

```lean
/-- For `t ≠ 0` and `sin 2a` equal to the optimal overlap, the projected determinant is an
eigenstate of the Hamiltonian with energy `(U - √(U² + 16t²)) / 2`. -/
theorem projected_eigenstate {t : ℝ} (ht : t ≠ 0) (U a : ℝ)
    (ha : sin (2 * a) = optimalOverlap t U) :
    hamiltonian t U (singletPart (determinant a)) =
      exactEnergy t U • singletPart (determinant a) := by
  obtain ⟨h1, h2⟩ := optimalOverlap_relations ht U
  rw [singletPart_determinant, ha]
  generalize optimalOverlap t U = s at h1 h2
  ext i j
  fin_cases i <;> fin_cases j
  · change -t * (1 / 2 + 1 / 2) + U * (s / 2) = (U - root t U) / 2 * (s / 2)
    linear_combination (1 / 4) * h2
  · change -t * (s / 2 + s / 2) = (U - root t U) / 2 * (1 / 2)
    linear_combination (-1 / 4) * h1
  · change -t * (s / 2 + s / 2) = (U - root t U) / 2 * (1 / 2)
    linear_combination (-1 / 4) * h1
  · change -t * (1 / 2 + 1 / 2) + U * (s / 2) = (U - root t U) / 2 * (s / 2)
    linear_combination (1 / 4) * h2
```

## Repulsion makes the optimum reachable

An angle with $\sin2a=s_*$ exists exactly when $s_*\le1$, since $s_*\ge0$ for $t>0$. This means $R\le U+4t$; squaring gives $0\le 8tU$, so $U\ge0$. Conversely, $U\ge0$ gives $R\le U+4t$, and $a=\tfrac12\arcsin s_*$ attains the minimum. For $U<0$ no angle reaches $E$. This is a limit of the real orbitals used here, not of spin projection: complex orbitals can reach it.

```lean
/-- For `t > 0` the minimum of the projected energy over all orbital angles is
`(U - √(U² + 16t²)) / 2` if and only if `U ≥ 0`. -/
theorem projected_minimum_exact_iff {t : ℝ} (ht : 0 < t) (U : ℝ) :
    IsLeast (Set.range fun a => energy t U (singletPart (determinant a)))
      (exactEnergy t U) ↔ 0 ≤ U := by
  obtain ⟨hl, hu⟩ := abs_le.1 (abs_le_root t U)
  have hR := root_sq t U
  have h1 := (optimalOverlap_relations ht.ne' U).1
  constructor
  · rintro ⟨⟨a, ha⟩, _⟩
    -- the optimal overlap is a sine, hence at most one
    have hs := (projected_energy_eq_iff ht.ne' U a).1 ha
    have hle : optimalOverlap t U ≤ 1 := hs ▸ sin_le_one (2 * a)
    have hr : root t U ≤ U + 4 * t := by nlinarith
    have hsq : root t U ^ 2 ≤ (U + 4 * t) ^ 2 :=
      pow_le_pow_left₀ (Real.sqrt_nonneg _) hr 2
    by_contra hU
    nlinarith [mul_pos ht (neg_pos.2 (not_le.1 hU))]
  · intro hU
    have hr : root t U ≤ U + 4 * t :=
      Real.sqrt_le_iff.2 ⟨by positivity, by nlinarith [mul_nonneg ht.le hU]⟩
    have h0 : 0 ≤ optimalOverlap t U := div_nonneg (by linarith) (by positivity)
    have hle : optimalOverlap t U ≤ 1 := (div_le_one (by positivity)).2 (by linarith)
    refine ⟨⟨arcsin (optimalOverlap t U) / 2, ?_⟩, ?_⟩
    · refine (projected_energy_eq_iff ht.ne' U _).2 ?_
      rw [mul_div_cancel₀ _ (two_ne_zero), sin_arcsin (by linarith) hle]
    · rintro _ ⟨a, rfl⟩
      change exactEnergy t U ≤ energy t U (singletPart (determinant a))
      rw [projected_energy_excess ht.ne']
      exact le_add_of_nonneg_right
        (div_nonneg (mul_nonneg (by linarith) (sq_nonneg _)) (by positivity))
```

For this model, variation after projection minimises $(Us^2-4ts)/(1+s^2)$ with $s=\sin2a$. For $t=1$, $U=4$ the minimum lies at $s=\sqrt2-1$ and has the energy $2-2\sqrt2\approx-0.828$. Minimising the unprojected energy $-2ts+Us^2/2$ first gives $s=1/2$, and projecting afterwards yields only $-0.8$.

At $a=\pi/4$ the two orbitals coincide and $s=1$. Exactness then requires $R=U+4t$, hence $tU=0$ and $U=0$. For any $U>0$ the optimal projected state is therefore built from two different orbitals.

```lean
/-- For `t > 0` the determinant with two equal orbitals, `a = π/4`, has after projection
the energy `(U - √(U² + 16t²)) / 2` only at `U = 0`. -/
theorem restricted_exact_iff {t : ℝ} (ht : 0 < t) (U : ℝ) :
    energy t U (singletPart (determinant (π / 4))) = exactEnergy t U ↔ U = 0 := by
  have hR := root_sq t U
  rw [projected_energy_eq_iff ht.ne', show 2 * (π / 4) = π / 2 by ring, sin_pi_div_two,
    optimalOverlap, eq_div_iff (by positivity), one_mul]
  constructor
  · intro h
    have hr : root t U = U + 4 * t := by linarith
    rw [hr] at hR
    have h0 : t * U = 0 := by linarith
    exact (mul_eq_zero.1 h0).resolve_left ht.ne'
  · rintro rfl
    have h0 : 0 ≤ root t 0 := Real.sqrt_nonneg _
    nlinarith

end

end ProjectedHubbardDimer
```

```lean
#print axioms ProjectedHubbardDimer.exactEnergy_bound
#print axioms ProjectedHubbardDimer.projected_eigenstate
#print axioms ProjectedHubbardDimer.projected_minimum_exact_iff
#print axioms ProjectedHubbardDimer.restricted_exact_iff
```

```
'ProjectedHubbardDimer.exactEnergy_bound' depends on axioms: [propext, Classical.choice, Quot.sound]
'ProjectedHubbardDimer.projected_eigenstate' depends on axioms: [propext, Classical.choice, Quot.sound]
'ProjectedHubbardDimer.projected_minimum_exact_iff' depends on axioms: [propext, Classical.choice, Quot.sound]
'ProjectedHubbardDimer.restricted_exact_iff' depends on axioms: [propext, Classical.choice, Quot.sound]
```
